import Mathlib

/-!
# Slip flow in a drag pump groove: velocity profile and zero-flow pressure gradient

A gas flows steadily and without inertia through a shallow plane channel of depth H, between a stationary wall at y = 0 and a wall at y = H moving along the channel at speed Us. The gas has viscosity et and the same slip length z at both walls. G is the pressure gradient dp/dx along the channel, positive when pressure rises in the direction of Us. The velocity profile is u(y) = G/(2·et)·(y² − H·y − H·z) + Us·(y + z)/(H + 2·z).

G0 = 6·et·Us/(H²·(1 + 6·z/H)) is the pressure gradient at zero net flow. With s = 2·y/H − 1, a1 and a2 are the coefficients of the Legendre polynomials s and (3·s² − 1)/2 in the zero-flow profile of least dissipation.
-/

open Real

namespace SlipFlowInADragPump

/-- For the profile u(y), the gas velocity at the stationary wall equals the slip length times the velocity gradient there. -/
theorem slip_condition_at_stationary_wall (H z Us et G : ℝ) (hH : 0 < H) (hz : 0 < z) (hUs : 0 < Us) (het : 0 < et) (hG : 0 < G) :
    G / (2 * et) * (0 ^ 2 - H * 0 - H * z) + Us * (0 + z) / (H + 2 * z) = z * deriv (fun y ↦ G / (2 * et) * (y ^ 2 - H * y - H * z) + Us * (y + z) / (H + 2 * z)) 0 := by
  have hder : HasDerivAt (fun y ↦ G / (2 * et) * (y ^ 2 - H * y - H * z) + Us * (y + z) / (H + 2 * z)) _ 0 :=
    (((((hasDerivAt_id' _).fun_pow 2).fun_sub ((hasDerivAt_id' _).const_mul H)).sub_const (H * z)).const_mul (G / (2 * et))).fun_add ((((hasDerivAt_id' _).add_const z).const_mul Us).div_const (H + 2 * z))
  rw [hder.deriv]
  ring

/-- For the profile u(y), the wall speed minus the gas velocity at the moving wall equals the slip length times the velocity gradient there. -/
theorem slip_condition_at_moving_wall (H z Us et G : ℝ) (hH : 0 < H) (hz : 0 < z) (hUs : 0 < Us) (het : 0 < et) (hG : 0 < G) :
    Us - (G / (2 * et) * (H ^ 2 - H * H - H * z) + Us * (H + z) / (H + 2 * z)) = z * deriv (fun y ↦ G / (2 * et) * (y ^ 2 - H * y - H * z) + Us * (y + z) / (H + 2 * z)) H := by
  have hder : HasDerivAt (fun y ↦ G / (2 * et) * (y ^ 2 - H * y - H * z) + Us * (y + z) / (H + 2 * z)) _ H :=
    (((((hasDerivAt_id' _).fun_pow 2).fun_sub ((hasDerivAt_id' _).const_mul H)).sub_const (H * z)).const_mul (G / (2 * et))).fun_add ((((hasDerivAt_id' _).add_const z).const_mul Us).div_const (H + 2 * z))
  rw [hder.deriv]
  field_simp
  ring

end SlipFlowInADragPump
